import Mathlib

/-!
# Boltzmann equation for a thin metal film with grain boundaries

A metal film fills the space between z = 0 and z = L and carries current parallel to its surfaces. Electrons are scattered in the bulk with relaxation time tau. Grain boundaries raise the relaxation rate to H/tau for a given direction of motion. Each surface reflects the fraction p of the electrons specularly and the rest diffusely.

The deviation from the equilibrium distribution, to first order in the electric field, is gp for electrons moving towards larger z and gm for those moving towards smaller z. The speed across the film is v = |v_z|. The field term src = e𝓔 v_x ∂f₀/∂ε is uniform across the film and taken as positive; here −e is the electron charge, 𝓔 the field along x, f₀ the equilibrium distribution and ε the energy. Xc = exp(−L·H/(tau·v)) is the attenuation over one crossing, and Amp = (1 − p)/(1 − p·Xc) is the amplitude of the surface term.
-/

open Real

namespace BoltzmannEquationForAThinMetal

/-- For electrons moving towards larger z, the distribution gp satisfies the steady-state Boltzmann equation v·∂gp/∂z + H·gp/tau = src. -/
theorem upward_distribution_solves_boltzmann_equation (z tau v H src L p Xc Amp gp : ℝ) (hz : 0 < z) (htau : 0 < tau) (hv : 0 < v) (hH : 0 < H)
    (hsrc : 0 < src) (hL : 0 < L) (hp : 0 < p) (hne : 1 - p * Xc ≠ 0)
    (hne1 : 1 - p * exp ((-L) * H / (tau * v)) ≠ 0) (eXc : Xc = exp ((-L) * H / (tau * v)))
    (eAmp : Amp = (1 - p) / (1 - p * Xc))
    (egp : gp = src * tau / H * (1 - Amp * exp ((-z) * H / (tau * v)))) :
    v * deriv (fun z ↦ src * tau / H * (1 - (1 - p) / (1 - p * exp ((-L) * H / (tau * v))) * exp ((-z) * H / (tau * v)))) z + H * gp / tau = src := by
  subst egp eAmp eXc
  have hder : HasDerivAt (fun z ↦ src * tau / H * (1 - (1 - p) / (1 - p * exp ((-L) * H / (tau * v))) * exp ((-z) * H / (tau * v)))) _ z :=
    (((((hasDerivAt_id' _).fun_neg.mul_const H).div_const (tau * v)).exp.const_mul ((1 - p) / (1 - p * exp ((-L) * H / (tau * v))))).const_sub 1).const_mul (src * tau / H)
  rw [hder.deriv]
  field_simp
  ring

/-- For electrons moving towards smaller z, the distribution gm satisfies the steady-state Boltzmann equation −v·∂gm/∂z + H·gm/tau = src. -/
theorem downward_distribution_solves_boltzmann_equation (z tau v H src L p Xc Amp gm : ℝ) (hz : 0 < z) (htau : 0 < tau) (hv : 0 < v) (hH : 0 < H)
    (hsrc : 0 < src) (hL : 0 < L) (hp : 0 < p) (hne : 1 - p * Xc ≠ 0)
    (hne1 : 1 - p * exp ((-L) * H / (tau * v)) ≠ 0) (eXc : Xc = exp ((-L) * H / (tau * v)))
    (eAmp : Amp = (1 - p) / (1 - p * Xc))
    (egm : gm = src * tau / H * (1 - Amp * exp ((-(L - z)) * H / (tau * v)))) :
    H * gm / tau - v * deriv (fun z ↦ src * tau / H * (1 - (1 - p) / (1 - p * exp ((-L) * H / (tau * v))) * exp ((-(L - z)) * H / (tau * v)))) z = src := by
  subst egm eAmp eXc
  have hder : HasDerivAt (fun z ↦ src * tau / H * (1 - (1 - p) / (1 - p * exp ((-L) * H / (tau * v))) * exp ((-(L - z)) * H / (tau * v)))) _ z :=
    ((((((hasDerivAt_id' _).const_sub L).fun_neg.mul_const H).div_const (tau * v)).exp.const_mul ((1 - p) / (1 - p * exp ((-L) * H / (tau * v))))).const_sub 1).const_mul (src * tau / H)
  rw [hder.deriv]
  field_simp
  ring

end BoltzmannEquationForAThinMetal
